import Mathlib

/-!
# Polarisation correlation of annihilation photons in Compton scattering

An electron and a positron annihilate at rest into two polarisation-entangled photons, each with energy equal to the electron's rest energy. Both Compton-scatter off free, unpolarised electrons at rest through the same angle t. The Klein–Nishina cross section, taken as a premise, is proportional to gt − 2 sin²t cos²ψ, hence to 1 − At cos 2ψ. Here ψ is the angle between polarisation and scattering plane, gt = 2 − cos t + 1/(2 − cos t), and At = sin²t/(gt − sin²t) is the analysing power. For the entangled pair, the coincidence rate is taken to be proportional to 1 − At² cos 2Δφ, with Δφ the angle between the scattering planes. The rate for perpendicular planes divided by that for parallel planes is then (1 + At²)/(1 − At²). Rt denotes a closed form for this ratio in terms of gt and t.
-/

open Real

namespace PolarisationCorrelationOfAnnihilationPhotonsIn

/-- For a common scattering angle t > 0 and nonzero denominators, the perpendicular-to-parallel ratio (1 + At²)/(1 − At²), with At = sin²t/(gt − sin²t), equals Rt = 1 + 2 sin⁴t/(gt² − 2 gt sin²t). -/
theorem equal_angle_coincidence_ratio_closed_form (t gt At Rt : ℝ) (ht : 0 < t) (hne : 2 - cos t ≠ 0) (hne1 : gt - (sin t) ^ 2 ≠ 0)
    (hne2 : gt ^ 2 - 2 * gt * (sin t) ^ 2 ≠ 0) (hne3 : 1 - At ^ 2 ≠ 0)
    (egt : gt = 2 - cos t + 1 / (2 - cos t)) (eAt : At = (sin t) ^ 2 / (gt - (sin t) ^ 2))
    (eRt : Rt = 1 + 2 * (sin t) ^ 4 / (gt ^ 2 - 2 * gt * (sin t) ^ 2)) :
    (1 + At ^ 2) / (1 - At ^ 2) = Rt := by
  subst eRt eAt egt
  grind

/-- For t > 0, the derivative of the Klein–Nishina term 2 − cos t + 1/(2 − cos t) with respect to the scattering angle t is (1 − 1/(2 − cos t)²) sin t. -/
theorem klein_nishina_term_angle_derivative (t : ℝ) (ht : 0 < t) (hne : 2 - cos t ≠ 0) (hne1 : (2 - cos t) ^ 2 ≠ 0) :
    deriv (fun t ↦ 2 - cos t + 1 / (2 - cos t)) t = (1 - 1 / (2 - cos t) ^ 2) * sin t := by
  have hder : HasDerivAt (fun t ↦ 2 - cos t + 1 / (2 - cos t)) _ t :=
    ((hasDerivAt_id' _).cos.const_sub 2).fun_add ((hasDerivAt_const _ 1).fun_div ((hasDerivAt_id' _).cos.const_sub 2) hne)
  rw [hder.deriv]
  ring

end PolarisationCorrelationOfAnnihilationPhotonsIn
